import Mathlib

/-!
# Precursor utilisation and surface coverage in an atomic layer deposition pulse

A precursor pulse enters a well-mixed chamber pumped at constant speed S and fills wafer sites irreversibly, with sticking probability proportional to the empty fraction. Chamber and surface start empty, and there are no other sources or sinks.

In the theorems, th is the final coverage (the fraction of sites filled), and log is the natural logarithm. D = C/S, where C is the uptake conductance of the empty wafer, a volume per unit time. Once the gas has cleared, the molecule balance gives the dose, in delivered molecules per site, as th − log(1 − th)/D; this formula is taken as given. The utilisation, the fraction of delivered precursor bound to the wafer, is th divided by that dose. The symbol a stands for the coverage factor g = −log(1 − th)/th, and uu is a target utilisation.
-/

open Real

namespace PrecursorUtilisationAndSurfaceCoverageIn

/-- For positive D and th and nonzero denominators, the utilisation th/(th − log(1 − th)/D) equals D/(D + g), where g = −log(1 − th)/th. -/
theorem utilisation_in_terms_of_coverage_factor (D th : ℝ) (hD : 0 < D) (hth : 0 < th) (hne : th - log (1 - th) / D ≠ 0)
    (hne1 : D - log (1 - th) / th ≠ 0) :
    th / (th - log (1 - th) / D) = D / (D - log (1 - th) / th) := by
  field_simp

/-- For a positive coverage factor a, a positive target utilisation uu and nonzero denominators, substituting the ratio D = a·uu/(1 − uu) into the utilisation D/(D + a) gives exactly uu. -/
theorem conductance_ratio_gives_target_utilisation (a uu : ℝ) (ha : 0 < a) (huu : 0 < uu) (hne : a * uu / (1 - uu) + a ≠ 0)
    (hne1 : 1 - uu ≠ 0) :
    a * uu / (1 - uu) / (a * uu / (1 - uu) + a) = uu := by
  field_simp
  ring

end PrecursorUtilisationAndSurfaceCoverageIn
